import Mathlib

/-!
# Energy penalty of the core-Hamiltonian guess for a two-electron atom

Two nonrelativistic electrons with opposite spins share one orbital around a fixed point nucleus of charge Zs ≥ 1, in Hartree atomic units. The orbital is the normalised 1s function proportional to exp(−k·r), with exponent k and distance r from the nucleus. The integrals are taken as given: the pair has kinetic energy k², nuclear attraction energy −2·Zs·k and repulsion energy 5k/8, which add up to the total energy. The orbital's expectation value of its own Fock operator is k²/2 − Zs·k + 5k/8. The core-Hamiltonian guess, the lowest orbital when repulsion is left out, has k = Zs, and dd is a lowering of the exponent to k = Zs − dd. For a general orbital, Tk is the pair's kinetic energy and Wp is minus its total potential energy. Dividing the orbital's lengths by s gives the energy s²·Tk − s·Wp.
-/

open Real

namespace EnergyPenaltyOfTheCoreHamiltonian

/-- For one electron's 1s cloud, the enclosed fraction 1 − (1 + 2kr + 2k²r²)·exp(−2kr) divided by r, plus the outer-shell contribution (k + 2k²r)·exp(−2kr), equals 1/r − (k + 1/r)·exp(−2kr). This is the potential energy of the other electron in that cloud. -/
theorem cloud_potential_from_inner_and_outer_shells (r k : ℝ) (hr : 0 < r) (hk : 0 < k) :
    (1 - (1 + 2 * k * r + 2 * k ^ 2 * r ^ 2) * exp ((-2) * k * r)) / r + (k + 2 * k ^ 2 * r) * exp ((-2) * k * r) = 1 / r - (k + 1 / r) * exp ((-2) * k * r) := by
  field_simp
  ring

/-- At the exponent k = Zs of the core guess, the total energy is −Zs² + 5·Zs/8. -/
theorem core_guess_energy (Zs : ℝ) (hZs : 0 < Zs) :
    Zs ^ 2 - 2 * Zs * Zs + 5 * Zs / 8 = (-Zs ^ 2) + 5 * Zs / 8 := by
  ring

/-- The total energy at exponent k equals (k − (Zs − 5/16))² − (Zs − 5/16)². The first square vanishes at the best exponent, k = Zs − 5/16. -/
theorem energy_as_completed_square_in_exponent (k Zs : ℝ) (hk : 0 < k) (hZs : 0 < Zs) :
    k ^ 2 - 2 * Zs * k + 5 * k / 8 = (k - (Zs - 5 / 16)) ^ 2 - (Zs - 5 / 16) ^ 2 := by
  ring

/-- The energy of the core guess exceeds the energy −(Zs − 5/16)² at the best exponent by 25/256 hartree, whatever the nuclear charge. -/
theorem core_guess_energy_penalty_eq_25_div_256 (Zs : ℝ) (hZs : 0 < Zs) :
    (-Zs ^ 2) + 5 * Zs / 8 + (Zs - 5 / 16) ^ 2 = 25 / 256 := by
  ring

/-- Lowering the exponent from Zs to Zs − dd changes the total energy from that of the core guess by dd² − 5·dd/8, which does not depend on Zs. -/
theorem energy_at_lowered_exponent (Zs dd : ℝ) (hZs : 0 < Zs) (hdd : 0 < dd) :
    (Zs - dd) ^ 2 - 2 * Zs * (Zs - dd) + 5 * (Zs - dd) / 8 = (-Zs ^ 2) + 5 * Zs / 8 + dd ^ 2 - 5 * dd / 8 := by
  ring

/-- The kinetic energy of the core guess minus that at the best exponent Zs − 5/16 is 5·Zs/8 − 25/256. -/
theorem kinetic_part_of_penalty (Zs : ℝ) (hZs : 0 < Zs) :
    Zs ^ 2 - (Zs - 5 / 16) ^ 2 = 5 * Zs / 8 - 25 / 256 := by
  ring

/-- The nuclear attraction energy of the core guess minus that at the best exponent Zs − 5/16 is −5·Zs/8. -/
theorem nuclear_attraction_part_of_penalty (Zs : ℝ) (hZs : 0 < Zs) :
    (-2) * Zs ^ 2 + 2 * Zs * (Zs - 5 / 16) = (-5) * Zs / 8 := by
  ring

/-- The electron repulsion energy of the core guess exceeds that at the best exponent Zs − 5/16 by 25/128 hartree. -/
theorem repulsion_part_of_penalty (Zs : ℝ) (hZs : 0 < Zs) :
    5 * Zs / 8 - 5 * (Zs - 5 / 16) / 8 = 25 / 128 := by
  ring

/-- The virial ratio of the core guess, minus its total potential energy divided by its kinetic energy, is 2 − 5/(8·Zs). -/
theorem core_guess_virial_ratio (Zs : ℝ) (hZs : 0 < Zs) :
    (2 * Zs * Zs - 5 * Zs / 8) / Zs ^ 2 = 2 - 5 / (8 * Zs) := by
  field_simp

/-- The unscaled energy Tk − Wp exceeds the scaled energy at s = Wp/(2·Tk) by Tk·(1 − Wp/(2·Tk))². Here Wp/(2·Tk) is half the virial ratio of the unscaled orbital. -/
theorem energy_recovered_by_scaling (Tk Wp : ℝ) (hTk : 0 < Tk) (hWp : 0 < Wp) :
    Tk - Wp - ((Wp / (2 * Tk)) ^ 2 * Tk - Wp / (2 * Tk) * Wp) = Tk * (1 - Wp / (2 * Tk)) ^ 2 := by
  field_simp
  ring

/-- At the exponent Zs − dd, the Fock expectation value equals the core-guess value −Zs²/2 + 5·Zs/8 plus dd²/2 − 5·dd/8. -/
theorem fock_expectation_at_lowered_exponent (Zs dd : ℝ) (hZs : 0 < Zs) (hdd : 0 < dd) :
    (Zs - dd) ^ 2 / 2 - Zs * (Zs - dd) + 5 * (Zs - dd) / 8 = (-Zs ^ 2) / 2 + 5 * Zs / 8 + dd ^ 2 / 2 - 5 * dd / 8 := by
  ring

/-- At the best exponent Zs − 5/16, the Fock expectation value lies 75/512 hartree below the core-guess value −Zs²/2 + 5·Zs/8, whatever the nuclear charge. -/
theorem fock_expectation_at_best_exponent (Zs : ℝ) (hZs : 0 < Zs) :
    (Zs - 5 / 16) ^ 2 / 2 - Zs * (Zs - 5 / 16) + 5 * (Zs - 5 / 16) / 8 = (-Zs ^ 2) / 2 + 5 * Zs / 8 - 75 / 512 := by
  ring

end EnergyPenaltyOfTheCoreHamiltonian
